import Mathlib

/-!
# Mixing angle and nuclear-motion terms at the crossing of two linear diabatic curves

A non-rotating diatomic molecule of reduced mass ms has two diabatic potential curves, coupled by a constant element Vs > 0, which form a double-minimum state. Near their crossing they are taken as straight lines with slopes F₁ > 0 and −F₂ < 0. Here z is the internuclear distance minus its value at the crossing, dFs = F₁ + F₂ is the slope difference, s = (F₁ − F₂)/dFs is the asymmetry, and ps is the magnitude of the nuclear momentum at the crossing. Units have ħ = 1.

The adiabatic states follow from rotating the diabatic ones through the mixing angle θ(z) = π/4 + arctan(dFs·z/(2·Vs))/2; θ′ means dθ/dz. Nuclear motion adds the diagonal correction θ′²/(2·ms) to the adiabatic curves. At the crossing, where their gap is 2·Vs, its first-derivative term couples them with size θ′·ps/ms. The lower adiabatic curve peaks at z = 2·Vs·s/(dFs·√(1 − s²)).
-/

open Real

namespace MixingAngleAndNuclearMotionTerms

/-- The derivative of the mixing angle with respect to the internuclear distance is θ′(z) = Vs·dFs/(dFs²·z² + 4·Vs²). -/
theorem mixing_angle_derivative (Vs dFs z : ℝ) (hVs : 0 < Vs) (hdFs : 0 < dFs) (hne : dFs ^ 2 * z ^ 2 + 4 * Vs ^ 2 ≠ 0) :
    deriv (fun z ↦ π / 4 + arctan (dFs * z / (2 * Vs)) / 2) z = Vs * dFs / (dFs ^ 2 * z ^ 2 + 4 * Vs ^ 2) := by
  have hder : HasDerivAt (fun z ↦ π / 4 + arctan (dFs * z / (2 * Vs)) / 2) _ z :=
    ((((hasDerivAt_id' _).const_mul dFs).div_const (2 * Vs)).arctan.div_const 2).const_add (π / 4)
  rw [hder.deriv]
  field_simp
  ring

/-- At the crossing, z = 0, the diagonal correction θ′²/(2·ms) equals dFs²/(32·ms·Vs²). -/
theorem diagonal_correction_at_crossing (Vs dFs ms : ℝ) (hVs : 0 < Vs) (hdFs : 0 < dFs) (hms : 0 < ms) :
    (deriv (fun z ↦ π / 4 + arctan (dFs * z / (2 * Vs)) / 2) 0) ^ 2 / (2 * ms) = dFs ^ 2 / (32 * ms * Vs ^ 2) := by
  have hder : HasDerivAt (fun z ↦ π / 4 + arctan (dFs * z / (2 * Vs)) / 2) _ 0 :=
    ((((hasDerivAt_id' _).const_mul dFs).div_const (2 * Vs)).arctan.div_const 2).const_add (π / 4)
  rw [hder.deriv]
  ring

/-- For asymmetry 0 < s < 1, the diagonal correction at z = 2·Vs·s/(dFs·√(1 − s²)), the position of the top of the lower adiabatic curve, equals dFs²·(1 − s²)²/(32·ms·Vs²). -/
theorem diagonal_correction_at_barrier_top (Vs dFs ms s : ℝ) (hVs : 0 < Vs) (hdFs : 0 < dFs) (hms : 0 < ms) (hs : 0 < s)
    (hne : dFs * √(1 - s ^ 2) ≠ 0) :
    (deriv (fun z ↦ π / 4 + arctan (dFs * z / (2 * Vs)) / 2) (2 * Vs * s / (dFs * √(1 - s ^ 2)))) ^ 2 / (2 * ms) = dFs ^ 2 * (1 - s ^ 2) ^ 2 / (32 * ms * Vs ^ 2) := by
  have hder : HasDerivAt (fun z ↦ π / 4 + arctan (dFs * z / (2 * Vs)) / 2) _ (2 * Vs * s / (dFs * √(1 - s ^ 2))) :=
    ((((hasDerivAt_id' _).const_mul dFs).div_const (2 * Vs)).arctan.div_const 2).const_add (π / 4)
  rw [hder.deriv]
  grind

/-- At the crossing, the ratio of the coupling θ′·ps/ms to the gap 2·Vs equals 1/(8δ), where δ = ms·Vs²/(ps·dFs). -/
theorem nonadiabatic_coupling_to_gap_ratio_at_crossing (Vs dFs ms ps : ℝ) (hVs : 0 < Vs) (hdFs : 0 < dFs) (hms : 0 < ms) (hps : 0 < ps) :
    deriv (fun z ↦ π / 4 + arctan (dFs * z / (2 * Vs)) / 2) 0 * ps / (ms * 2 * Vs) = 1 / (8 * (ms * Vs ^ 2 / (ps * dFs))) := by
  have hder : HasDerivAt (fun z ↦ π / 4 + arctan (dFs * z / (2 * Vs)) / 2) _ 0 :=
    ((((hasDerivAt_id' _).const_mul dFs).div_const (2 * Vs)).arctan.div_const 2).const_add (π / 4)
  rw [hder.deriv]
  field_simp
  ring

end MixingAngleAndNuclearMotionTerms
